import Mathlib

/-!
# Recovery of a shared ramp node after a comparator kick

Column comparators share a ramp node of capacitance C, which a source drives through a resistance R. A comparator that decides injects a charge and so kicks the node voltage by a step q. The ramp error e is the node voltage minus the undisturbed ramp voltage. Between kicks it must obey de/dt + e/tau = 0, where t is the time and tau = RC is the recovery time constant. The time of one kick is u. Two candidate contributions of this kick to e, each divided by q, are compared with this equation: exp((t − u)/tau), which grows with time and arises before the kick if its influence is taken to depend on |t − u|, and exp(−(t − u)/tau), which decays with time and describes the recovery after the kick.
-/

open Real

namespace RecoveryOfASharedRampNode

/-- For the growing exponential exp((t − u)/tau), the time derivative plus the value divided by tau equals twice the value divided by tau. -/
theorem growing_exponential_recovery_residual (t u tau : ℝ) (ht : 0 < t) (hu : 0 < u) (htau : 0 < tau) :
    deriv (fun t ↦ exp ((t - u) / tau)) t + exp ((t - u) / tau) / tau = 2 * exp ((t - u) / tau) / tau := by
  have hder : HasDerivAt (fun t ↦ exp ((t - u) / tau)) _ t :=
    (((hasDerivAt_id' _).sub_const u).div_const tau).exp
  rw [hder.deriv]
  ring

/-- For the decaying exponential exp(−(t − u)/tau), the time derivative plus the value divided by tau is zero. -/
theorem decaying_exponential_satisfies_recovery_equation (t u tau : ℝ) (ht : 0 < t) (hu : 0 < u) (htau : 0 < tau) :
    deriv (fun t ↦ exp ((-(t - u)) / tau)) t + exp ((-(t - u)) / tau) / tau = 0 := by
  have hder : HasDerivAt (fun t ↦ exp ((-(t - u)) / tau)) _ t :=
    (((hasDerivAt_id' _).sub_const u).fun_neg.div_const tau).exp
  rw [hder.deriv]
  ring

end RecoveryOfASharedRampNode
